import Mathlib

/-!
# Acceptor reactivation limited by hydrogen molecule formation

In a uniform, closed layer at fixed temperature, acceptor–hydrogen pairs dissociate and re-form, and free hydrogen atoms combine irreversibly into H₂. The densities are ns (all acceptors), xs (pairs, initially x0) and ys (free atomic hydrogen). Per unit volume and time there are vs·xs dissociations, kc·ys·(ns−xs) retrappings and km·ys² molecule formations, each removing two atoms; vs, kc and km are positive constants. dP and dH are the time derivatives of xs and ys; their rate equations are premises.

Heq = (vs/kc)·xs/(ns−xs) is the balance density of free hydrogen, and ws = ys/Heq. The parameters epsS = 2·km·(vs/kc)·xs/(kc·(ns−xs)²) and etaS = (vs/kc)·ns/(ns−xs)² are small for fast exchange and little free hydrogen, respectively. Then approximately dP = −2·km·Heq² (the slow equation), whose integral is the reactivation law. The variable z is a pair density in the integrand, and the passivated fraction xs/ns in the dimensionless law.
-/

open Real

namespace AcceptorReactivationLimitedByHydrogenMolecule

/-- In the sum of the rate equations for pairs and free hydrogen, dissociation and retrapping cancel. Bound plus free atomic hydrogen changes at the rate −2·km·ys². -/
theorem bound_plus_free_hydrogen_rate_eq_molecular_loss (ns xs ys vs kc km dH dP : ℝ) (hns : 0 < ns) (hxs : 0 < xs) (hys : 0 < ys) (hvs : 0 < vs)
    (hkc : 0 < kc) (hkm : 0 < km)
    (edH : dH = vs * xs - kc * ys * (ns - xs) - 2 * km * ys ^ 2)
    (edP : dP = (-vs) * xs + kc * ys * (ns - xs)) :
    dP + dH = (-2) * km * ys ^ 2 := by
  subst edP edH
  ring

/-- When the free hydrogen density is Heq, the retrapping rate equals the dissociation rate. -/
theorem retrapping_eq_dissociation_at_balance (ns xs vs kc Heq : ℝ) (hns : 0 < ns) (hxs : 0 < xs) (hvs : 0 < vs) (hkc : 0 < kc)
    (hne : ns - xs ≠ 0) (eHeq : Heq = vs / kc * xs / (ns - xs)) :
    kc * Heq * (ns - xs) = vs * xs := by
  subst eHeq
  field_simp

/-- At the balance density, the rate 2·km·Heq at which a free atom is lost to a molecule, divided by the rate kc·(ns−xs) at which it is retrapped, equals epsS. -/
theorem molecular_loss_over_retrapping_eq_eps (ns xs vs kc km Heq epsS : ℝ) (hns : 0 < ns) (hxs : 0 < xs) (hvs : 0 < vs) (hkc : 0 < kc)
    (hkm : 0 < km) (hne : ns - xs ≠ 0) (hne1 : kc * (ns - xs) ^ 2 ≠ 0)
    (hne2 : kc * (ns - xs) ≠ 0) (eHeq : Heq = vs / kc * xs / (ns - xs))
    (eepsS : epsS = 2 * km * (vs / kc) * xs / (kc * (ns - xs) ^ 2)) :
    2 * km * Heq / (kc * (ns - xs)) = epsS := by
  subst eepsS eHeq
  field_simp

/-- At the balance density, the loss of atoms to molecules per unit volume and time, divided by the number of dissociations per unit volume and time, equals epsS. -/
theorem molecular_loss_over_dissociation_eq_eps (ns xs vs kc km Heq epsS : ℝ) (hns : 0 < ns) (hxs : 0 < xs) (hvs : 0 < vs) (hkc : 0 < kc)
    (hkm : 0 < km) (hne : ns - xs ≠ 0) (hne1 : kc * (ns - xs) ^ 2 ≠ 0)
    (eHeq : Heq = vs / kc * xs / (ns - xs))
    (eepsS : epsS = 2 * km * (vs / kc) * xs / (kc * (ns - xs) ^ 2)) :
    2 * km * Heq ^ 2 / (vs * xs) = epsS := by
  subst eepsS eHeq
  field_simp

/-- The derivative of the balance density of free hydrogen with respect to the pair density equals etaS. -/
theorem deriv_balance_density_eq_eta (ns xs vs kc etaS : ℝ) (hns : 0 < ns) (hxs : 0 < xs) (hvs : 0 < vs) (hkc : 0 < kc)
    (hne : (ns - xs) ^ 2 ≠ 0) (hne1 : ns - xs ≠ 0)
    (eetaS : etaS = vs / kc * ns / (ns - xs) ^ 2) :
    deriv (fun xs ↦ vs / kc * xs / (ns - xs)) xs = etaS := by
  subst eetaS
  have hder : HasDerivAt (fun xs ↦ vs / kc * xs / (ns - xs)) _ xs :=
    ((hasDerivAt_id' _).const_mul (vs / kc)).fun_div ((hasDerivAt_id' _).const_sub ns) hne1
  rw [hder.deriv]
  ring

/-- At balance, the ratio of free to bound hydrogen equals etaS times the fraction (ns−xs)/ns of acceptors that are active, that is, unpaired. -/
theorem free_over_bound_hydrogen_eq_eta_mul_active_fraction (ns xs vs kc Heq etaS : ℝ) (hns : 0 < ns) (hxs : 0 < xs) (hvs : 0 < vs) (hkc : 0 < kc)
    (hne : ns - xs ≠ 0) (hne1 : (ns - xs) ^ 2 ≠ 0) (eHeq : Heq = vs / kc * xs / (ns - xs))
    (eetaS : etaS = vs / kc * ns / (ns - xs) ^ 2) :
    Heq / xs = etaS * (ns - xs) / ns := by
  subst eetaS eHeq
  field_simp

/-- The integrand (ns−z)²/z² of the separated slow equation splits into the three terms ns²/z² − 2·ns/z + 1. -/
theorem slow_equation_integrand_expansion (ns z : ℝ) (hns : 0 < ns) (hz : 0 < z) :
    (ns - z) ^ 2 / z ^ 2 = ns ^ 2 / z ^ 2 - 2 * ns / z + 1 := by
  field_simp
  ring

/-- The derivative of the reactivation law's function ns²·(1/xs − 1/x0) − 2·ns·log(x0/xs) + x0 − xs with respect to xs, multiplied by the slow equation's rate −2·km·Heq², equals the constant 2·km·(vs/kc)². -/
theorem reactivation_function_rate_constant_under_slow_equation (ns xs x0 vs kc km Heq : ℝ) (hns : 0 < ns) (hxs : 0 < xs) (hx0 : 0 < x0) (hvs : 0 < vs)
    (hkc : 0 < kc) (hkm : 0 < km) (hne : ns - xs ≠ 0) (eHeq : Heq = vs / kc * xs / (ns - xs)) :
    deriv (fun xs ↦ ns ^ 2 * (1 / xs - 1 / x0) - 2 * ns * log (x0 / xs) + x0 - xs) xs * ((-2) * km * Heq ^ 2) = 2 * km * (vs / kc) ^ 2 := by
  subst eHeq
  have hder : HasDerivAt (fun xs ↦ ns ^ 2 * (1 / xs - 1 / x0) - 2 * ns * log (x0 / xs) + x0 - xs) _ xs :=
    ((((((hasDerivAt_const _ 1).fun_div (hasDerivAt_id' _) (by positivity)).sub_const (1 / x0)).const_mul (ns ^ 2)).fun_sub ((((hasDerivAt_const _ x0).fun_div (hasDerivAt_id' _) (by positivity)).log (by positivity)).const_mul (2 * ns))).add_const x0).fun_sub (hasDerivAt_id' _)
  rw [hder.deriv]
  field_simp
  ring

/-- For a positive passivated fraction z, the function 1/z + 2·log z − z of the dimensionless reactivation law has the derivative −(1−z)²/z². -/
theorem deriv_dimensionless_reactivation_function (z : ℝ) (hz : 0 < z) :
    deriv (fun z ↦ 1 / z + 2 * log z - z) z = (-(1 - z) ^ 2) / z ^ 2 := by
  have hder : HasDerivAt (fun z ↦ 1 / z + 2 * log z - z) _ z :=
    (((hasDerivAt_const _ 1).fun_div (hasDerivAt_id' _) (by positivity)).fun_add (((hasDerivAt_id' _).log (by positivity)).const_mul 2)).fun_sub (hasDerivAt_id' _)
  rw [hder.deriv]
  field_simp
  ring

/-- With the free hydrogen density written as ws·Heq, the right side of the full rate equation for pairs equals −vs·xs·(1−ws). -/
theorem pair_rate_in_terms_of_balance_ratio (ns xs vs kc ws Heq : ℝ) (hns : 0 < ns) (hxs : 0 < xs) (hvs : 0 < vs) (hkc : 0 < kc)
    (hws : 0 < ws) (hne : ns - xs ≠ 0) (eHeq : Heq = vs / kc * xs / (ns - xs)) :
    (-vs) * xs + kc * (ws * Heq) * (ns - xs) = (-vs) * xs * (1 - ws) := by
  subst eHeq
  field_simp
  ring

/-- With the free hydrogen density written as ws·Heq, the right side of the full rate equation for free hydrogen equals vs·xs·(1 − ws − epsS·ws²). -/
theorem free_hydrogen_rate_in_terms_of_balance_ratio (ns xs vs kc km ws Heq epsS : ℝ) (hns : 0 < ns) (hxs : 0 < xs) (hvs : 0 < vs)
    (hkc : 0 < kc) (hkm : 0 < km) (hws : 0 < ws) (hne : ns - xs ≠ 0)
    (hne1 : kc * (ns - xs) ^ 2 ≠ 0) (eHeq : Heq = vs / kc * xs / (ns - xs))
    (eepsS : epsS = 2 * km * (vs / kc) * xs / (kc * (ns - xs) ^ 2)) :
    vs * xs - kc * (ws * Heq) * (ns - xs) - 2 * km * (ws * Heq) ^ 2 = vs * xs * (1 - ws - epsS * ws ^ 2) := by
  subst eepsS eHeq
  field_simp

/-- Under the full rate equations, −dP/ys² plus the rate of change of 1/ys, written by the chain rule as its derivative with respect to ys times dH, equals 2·km. -/
theorem scaled_pair_loss_plus_inverse_hydrogen_rate_eq_two_km (ns xs ys vs kc km dH dP : ℝ) (hns : 0 < ns) (hxs : 0 < xs) (hys : 0 < ys) (hvs : 0 < vs)
    (hkc : 0 < kc) (hkm : 0 < km)
    (edH : dH = vs * xs - kc * ys * (ns - xs) - 2 * km * ys ^ 2)
    (edP : dP = (-vs) * xs + kc * ys * (ns - xs)) :
    (-dP) / ys ^ 2 + deriv (fun ys ↦ 1 / ys) ys * dH = 2 * km := by
  subst edP edH
  have hder : HasDerivAt (fun ys ↦ 1 / ys) _ ys :=
    (hasDerivAt_const _ 1).fun_div (hasDerivAt_id' _) (by positivity)
  rw [hder.deriv]
  field_simp
  ring

end AcceptorReactivationLimitedByHydrogenMolecule
